import Mathlib

/-!
# Stresses in a radially stretched annular saw blade

An annular saw blade is stretched radially by a clamp at its outer rim, while its inner cutting edge is free. The blade is a homogeneous, isotropic, linearly elastic annulus of uniform thickness, at rest, in plane stress and with small strains. Its unstretched inner and outer radii are a and b, r is the radial coordinate, and u is the outward radial displacement imposed at r = b. Y is Young's modulus and nu the Poisson ratio.

The abbreviations are Qs = (1 − nu)b² + (1 + nu)a² and Amp = Y b u/Qs. The radial stress is sr = Amp(1 − a²/r²), the hoop stress is st = Amp(1 + a²/r²), and the radial displacement is w = (Amp/Y)((1 − nu)r + (1 + nu)a²/r). Sed = 2Y b u/Qs is the hoop stress at the inner edge. Tension is positive.
-/

open Real

namespace StressesInARadiallyStretchedAnnular

/-- The derivative of r times the radial stress with respect to r equals the hoop stress. The stress field thus satisfies radial equilibrium. -/
theorem stresses_satisfy_radial_equilibrium (a b r u Y nu Qs Amp st : ℝ) (ha : 0 < a) (hb : 0 < b) (hr : 0 < r) (hu : 0 < u)
    (hY : 0 < Y) (hnu : 0 < nu) (hne : Qs ≠ 0)
    (hne1 : (1 - nu) * b ^ 2 + (1 + nu) * a ^ 2 ≠ 0)
    (eQs : Qs = (1 - nu) * b ^ 2 + (1 + nu) * a ^ 2) (eAmp : Amp = Y * b * u / Qs)
    (est : st = Amp * (1 + a ^ 2 / r ^ 2)) :
    deriv (fun r ↦ r * (Y * b * u / ((1 - nu) * b ^ 2 + (1 + nu) * a ^ 2) * (1 - a ^ 2 / r ^ 2))) r = st := by
  subst est eAmp eQs
  have hder : HasDerivAt (fun r ↦ r * (Y * b * u / ((1 - nu) * b ^ 2 + (1 + nu) * a ^ 2) * (1 - a ^ 2 / r ^ 2))) _ r :=
    (hasDerivAt_id' _).fun_mul ((((hasDerivAt_const _ (a ^ 2)).fun_div ((hasDerivAt_id' _).fun_pow 2) (by positivity)).const_sub 1).const_mul (Y * b * u / ((1 - nu) * b ^ 2 + (1 + nu) * a ^ 2)))
  rw [hder.deriv]
  field_simp
  ring

/-- The derivative of the radial displacement with respect to r equals the radial strain that Hooke's law in plane stress gives for the two stresses. -/
theorem radial_strain_satisfies_hooke_law (a b r u Y nu Qs Amp sr st : ℝ) (ha : 0 < a) (hb : 0 < b) (hr : 0 < r) (hu : 0 < u)
    (hY : 0 < Y) (hnu : 0 < nu) (hne : Qs ≠ 0)
    (hne1 : (1 - nu) * b ^ 2 + (1 + nu) * a ^ 2 ≠ 0)
    (eQs : Qs = (1 - nu) * b ^ 2 + (1 + nu) * a ^ 2) (eAmp : Amp = Y * b * u / Qs)
    (esr : sr = Amp * (1 - a ^ 2 / r ^ 2)) (est : st = Amp * (1 + a ^ 2 / r ^ 2)) :
    deriv (fun r ↦ Y * b * u / ((1 - nu) * b ^ 2 + (1 + nu) * a ^ 2) / Y * ((1 - nu) * r + (1 + nu) * a ^ 2 / r)) r = (sr - nu * st) / Y := by
  subst est esr eAmp eQs
  have hder : HasDerivAt (fun r ↦ Y * b * u / ((1 - nu) * b ^ 2 + (1 + nu) * a ^ 2) / Y * ((1 - nu) * r + (1 + nu) * a ^ 2 / r)) _ r :=
    (((hasDerivAt_id' _).const_mul (1 - nu)).fun_add ((hasDerivAt_const _ ((1 + nu) * a ^ 2)).fun_div (hasDerivAt_id' _) (by positivity))).const_mul (Y * b * u / ((1 - nu) * b ^ 2 + (1 + nu) * a ^ 2) / Y)
  rw [hder.deriv]
  ring

/-- The radial displacement divided by r equals the hoop strain that Hooke's law in plane stress gives for the two stresses. -/
theorem hoop_strain_satisfies_hooke_law (a b r u Y nu Qs Amp sr st w : ℝ) (ha : 0 < a) (hb : 0 < b) (hr : 0 < r) (hu : 0 < u)
    (hY : 0 < Y) (hnu : 0 < nu) (hne : Qs ≠ 0)
    (eQs : Qs = (1 - nu) * b ^ 2 + (1 + nu) * a ^ 2) (eAmp : Amp = Y * b * u / Qs)
    (esr : sr = Amp * (1 - a ^ 2 / r ^ 2)) (est : st = Amp * (1 + a ^ 2 / r ^ 2))
    (ew : w = Amp / Y * ((1 - nu) * r + (1 + nu) * a ^ 2 / r)) :
    w / r = (st - nu * sr) / Y := by
  subst ew est esr eAmp eQs
  field_simp
  ring

/-- At the outer radius b, the radial displacement equals the stretch u imposed by the clamp. -/
theorem displacement_at_clamp_eq_imposed_stretch (a b u Y nu : ℝ) (ha : 0 < a) (hb : 0 < b) (hu : 0 < u) (hY : 0 < Y) (hnu : 0 < nu)
    (hne : (1 - nu) * b ^ 2 + (1 + nu) * a ^ 2 ≠ 0) :
    Y * b * u / ((1 - nu) * b ^ 2 + (1 + nu) * a ^ 2) / Y * ((1 - nu) * b + (1 + nu) * a ^ 2 / b) = u := by
  grind

/-- The square of the von Mises stress at radius r is Amp²(1 + 3a⁴/r⁴). -/
theorem von_mises_stress_sq_eq (a b r u Y nu Qs Amp sr st : ℝ) (ha : 0 < a) (hb : 0 < b) (hr : 0 < r) (hu : 0 < u)
    (hY : 0 < Y) (hnu : 0 < nu) (hne : Qs ≠ 0)
    (eQs : Qs = (1 - nu) * b ^ 2 + (1 + nu) * a ^ 2) (eAmp : Amp = Y * b * u / Qs)
    (esr : sr = Amp * (1 - a ^ 2 / r ^ 2)) (est : st = Amp * (1 + a ^ 2 / r ^ 2)) :
    sr ^ 2 - sr * st + st ^ 2 = Amp ^ 2 * (1 + 3 * a ^ 4 / r ^ 4) := by
  subst est esr eAmp eQs
  ring

/-- When the inner radius is set equal to the outer radius b, the formula for the hoop stress at the inner edge gives Y u/b. -/
theorem edge_stress_formula_at_equal_radii (b u Y nu : ℝ) (hb : 0 < b) (hu : 0 < u) (hY : 0 < Y) (hnu : 0 < nu)
    (hne : (1 - nu) * b ^ 2 + (1 + nu) * b ^ 2 ≠ 0) :
    2 * Y * b * u / ((1 - nu) * b ^ 2 + (1 + nu) * b ^ 2) = Y * u / b := by
  field_simp
  ring

/-- The hoop stress at the inner edge equals 2b²/(b² − a²) times the radial stress at the clamp. -/
theorem edge_stress_eq_in_terms_of_clamp_traction (a b u Y nu Qs Sed : ℝ) (ha : 0 < a) (hb : 0 < b) (hu : 0 < u) (hY : 0 < Y)
    (hnu : 0 < nu) (hne : Qs ≠ 0) (hne1 : b ^ 2 - a ^ 2 ≠ 0)
    (hne2 : (1 - nu) * b ^ 2 + (1 + nu) * a ^ 2 ≠ 0)
    (eQs : Qs = (1 - nu) * b ^ 2 + (1 + nu) * a ^ 2) (eSed : Sed = 2 * Y * b * u / Qs) :
    Sed = 2 * (Y * b * u / ((1 - nu) * b ^ 2 + (1 + nu) * a ^ 2) * (1 - a ^ 2 / b ^ 2)) * b ^ 2 / (b ^ 2 - a ^ 2) := by
  subst eSed eQs
  field_simp

/-- At fixed b, the derivative of ln(b²/(b² − a²)) with respect to ln a is 2a²/(b² − a²). The edge stress is proportional to b²/(b² − a²) when the radial traction at the clamp is held. -/
theorem log_derivative_of_edge_stress_factor_at_fixed_traction (a b : ℝ) (ha : 0 < a) (hb : 0 < b) (hne : b ^ 2 - a ^ 2 ≠ 0) :
    a * deriv (fun a ↦ log (b ^ 2 / (b ^ 2 - a ^ 2))) a = 2 * a ^ 2 / (b ^ 2 - a ^ 2) := by
  have hder : HasDerivAt (fun a ↦ log (b ^ 2 / (b ^ 2 - a ^ 2))) _ a :=
    ((hasDerivAt_const _ (b ^ 2)).fun_div (((hasDerivAt_id' _).fun_pow 2).const_sub (b ^ 2)) hne).log (by positivity)
  rw [hder.deriv]
  field_simp
  ring

end StressesInARadiallyStretchedAnnular
